import Mathlib

/-!
# Rigid-ion mass renormalisation in Car–Parrinello dynamics

In Car–Parrinello dynamics of a closed-shell insulator, the orbitals are assumed to follow their ions rigidly, stay in the ground state and have cubic or spherical symmetry about each nucleus. An ion then gains a mass proportional to the fictitious mass parameter μ. Vibrations are harmonic, with force constant K.

M1 is an ion's bare mass, m1 its additional mass, and q1 its additional mass per unit μ at fixed orbitals. p1 and p2 are the values of μ in two runs. When this ion moves alone, its inverse squared frequency is its total mass divided by K.

In the zone-centre transverse optical mode of a rock-salt crystal, this ion's sublattice moves against a second one, whose ions have mass M2 and no additional mass. The squared frequency is K times the sum of the inverse total masses. Bare masses give the Born–Oppenheimer frequency.
-/

open Real

namespace RigidIonMassRenormalisationInCar

/-- For two different values p1 and p2 of the fictitious mass parameter, linear extrapolation of the total masses M1 + q1·p1 and M1 + q1·p2 to μ = 0 gives the bare mass M1. -/
theorem two_run_extrapolation_recovers_bare_mass (M1 p1 p2 q1 : ℝ) (hM1 : 0 < M1) (hp1 : 0 < p1) (hp2 : 0 < p2) (hq1 : 0 < q1)
    (hne : p2 - p1 ≠ 0) :
    (p2 * (M1 + q1 * p1) - p1 * (M1 + q1 * p2)) / (p2 - p1) = M1 := by
  field_simp
  ring

/-- When only the first sublattice gains the mass m1, the ratio of the inverse reduced masses with and without this gain, which is the squared ratio of the Car–Parrinello to the Born–Oppenheimer optical frequency, equals 1 − m1·M2/((M1 + m1)(M1 + M2)). -/
theorem optical_mode_squared_frequency_ratio (M1 M2 m1 : ℝ) (hM1 : 0 < M1) (hM2 : 0 < M2) (hm1 : 0 < m1) :
    (1 / (M1 + m1) + 1 / M2) / (1 / M1 + 1 / M2) = 1 - m1 * M2 / ((M1 + m1) * (M1 + M2)) := by
  field_simp
  ring

end RigidIonMassRenormalisationInCar
